import Mathlib

/-!
# Energy per deposited atom from the warming of an uncooled web: error propagation and heat balance

An uncooled web (thickness ww, volumetric heat capacity rc, heat capacity per area CC = rc·ww) is coated at constant rate during exposure time tau with a film of thickness hh and atomic density nn. Each atom brings energy en, and the web also absorbs a constant heat flux qq. Material values are constant, temperature is uniform through the web, and the film's heat capacity is neglected.

Without heat loss, the final temperature rise is aa + bb·tau, so the fitted intercept aa and slope bb give en = rc·ww·aa/(nn·hh) and qq = rc·ww·bb. Independent errors are propagated to first order: s1 is the standard deviation of aa (for the energy) or bb (for the flux), s2 that of ww, and s3 that of hh.

With heat loss, the web loses the flux HH·θ, where HH is constant and θ is the temperature rise at time tt.
-/

open Real

namespace EnergyPerDepositedAtomFromThe

/-- For the energy per atom rc·ww·aa/(nn·hh), the first-order variance from the errors of the intercept, the web thickness and the film thickness equals the squared energy times the sum of the squares of their three relative errors. -/
theorem energy_per_atom_relative_errors_add_in_quadrature (nn hh aa ww rc s1 s2 s3 : ℝ) (hnn : 0 < nn) (hhh : 0 < hh) (haa : 0 < aa) (hww : 0 < ww)
    (hrc : 0 < rc) (hs1 : 0 < s1) (hs2 : 0 < s2) (hs3 : 0 < s3) :
    (deriv (fun aa ↦ rc * ww * aa / (nn * hh)) aa * s1) ^ 2 + (deriv (fun ww ↦ rc * ww * aa / (nn * hh)) ww * s2) ^ 2 + (deriv (fun hh ↦ rc * ww * aa / (nn * hh)) hh * s3) ^ 2 = (rc * ww * aa / (nn * hh)) ^ 2 * ((s1 / aa) ^ 2 + (s2 / ww) ^ 2 + (s3 / hh) ^ 2) := by
  have hder1 : HasDerivAt (fun aa ↦ rc * ww * aa / (nn * hh)) _ aa :=
    ((hasDerivAt_id' _).const_mul (rc * ww)).div_const (nn * hh)
  have hder2 : HasDerivAt (fun ww ↦ rc * ww * aa / (nn * hh)) _ ww :=
    (((hasDerivAt_id' _).const_mul rc).mul_const aa).div_const (nn * hh)
  have hder3 : HasDerivAt (fun hh ↦ rc * ww * aa / (nn * hh)) _ hh :=
    (hasDerivAt_const _ (rc * ww * aa)).fun_div ((hasDerivAt_id' _).const_mul nn) (by positivity)
  rw [hder1.deriv, hder2.deriv, hder3.deriv]
  field_simp
  ring

/-- For the absorbed heat flux rc·ww·bb, the first-order variance from the errors of the slope and the web thickness equals the squared flux times the sum of the squares of their two relative errors. -/
theorem heat_flux_relative_errors_add_in_quadrature (bb ww rc s1 s2 : ℝ) (hbb : 0 < bb) (hww : 0 < ww) (hrc : 0 < rc) (hs1 : 0 < s1)
    (hs2 : 0 < s2) :
    (deriv (fun bb ↦ rc * ww * bb) bb * s1) ^ 2 + (deriv (fun ww ↦ rc * ww * bb) ww * s2) ^ 2 = (rc * ww * bb) ^ 2 * ((s1 / bb) ^ 2 + (s2 / ww) ^ 2) := by
  have hder1 : HasDerivAt (fun bb ↦ rc * ww * bb) _ bb :=
    (hasDerivAt_id' _).const_mul (rc * ww)
  have hder2 : HasDerivAt (fun ww ↦ rc * ww * bb) _ ww :=
    ((hasDerivAt_id' _).const_mul rc).mul_const bb
  rw [hder1.deriv, hder2.deriv]
  field_simp

/-- The temperature rise θ = (en·nn·hh/tau + qq)·(1 − exp(−HH·tt/CC))/HH satisfies the heat balance with loss, CC·dθ/dtt = en·nn·hh/tau + qq − HH·θ. -/
theorem exponential_rise_satisfies_heat_balance_with_loss (tt tau en nn hh CC qq HH : ℝ) (htt : 0 < tt) (htau : 0 < tau) (hen : 0 < en)
    (hnn : 0 < nn) (hhh : 0 < hh) (hCC : 0 < CC) (hqq : 0 < qq) (hHH : 0 < HH) :
    CC * deriv (fun tt ↦ (en * nn * hh / tau + qq) * (1 - exp ((-HH) * tt / CC)) / HH) tt = en * nn * hh / tau + qq - HH * (en * nn * hh / tau + qq) * (1 - exp ((-HH) * tt / CC)) / HH := by
  have hder : HasDerivAt (fun tt ↦ (en * nn * hh / tau + qq) * (1 - exp ((-HH) * tt / CC)) / HH) _ tt :=
    (((((hasDerivAt_id' _).const_mul (-HH)).div_const CC).exp.const_sub 1).const_mul (en * nn * hh / tau + qq)).div_const HH
  rw [hder.deriv]
  field_simp
  ring

end EnergyPerDepositedAtomFromThe
